import Mathlib

/-!
# Gap-induced temperature ripple in a wafer: first-order gap flux and the effect of omitting gap damping

A wafer in steady state lies above a susceptor at uniform temperature Tsx. Heat crosses the gas gap vertically with flux kgx·(Tsx − Tx)/(dx + lx): Tx is the wafer temperature, dx the gap height, kgx the constant gas conductivity, lx the constant summed temperature-jump length of both walls. A parameter ex raises the wafer temperature by ex·ax and the gap height by ex·bx.

To first order, a gap ripple of wavenumber q causes a temperature ripple of amplitude A_loc/(1 + z), where A_loc is the amplitude without lateral conduction, z = (qL)², and L = √(wafer conductivity × thickness/h_tot) is the smoothing length. The damping coefficient h_tot sums gap conductance, linearised radiation and top-gas cooling. Wrongly omitting the gap conductance from L alone gives A_loc/(1 + mx·z), where mx is h_tot divided by the damping coefficient without the gap.
-/

open Real

namespace GapInducedTemperatureRippleInA

/-- When the wafer temperature rises by ex·ax and the gap widens by ex·bx, with ax and bx positive, the derivative of the gap heat flux with respect to ex at ex = 0 is −h_g·(Tsx − Tx)·bx/(dx + lx) − h_g·ax. Here h_g = kgx/(dx + lx) is the gap conductance per unit area. -/
theorem first_order_change_of_gap_heat_flux (Tx Tsx dx lx kgx ax bx : ℝ) (hTx : 0 < Tx) (hTsx : 0 < Tsx) (hdx : 0 < dx)
    (hlx : 0 < lx) (hkgx : 0 < kgx) (hax : 0 < ax) (hbx : 0 < bx)
    (hne : dx + 0 * bx + lx ≠ 0) :
    deriv (fun ex ↦ kgx * (Tsx - Tx - ex * ax) / (dx + ex * bx + lx)) 0 = (-(kgx / (dx + lx))) * (Tsx - Tx) * bx / (dx + lx) - kgx / (dx + lx) * ax := by
  have hder : HasDerivAt (fun ex ↦ kgx * (Tsx - Tx - ex * ax) / (dx + ex * bx + lx)) _ 0 :=
    ((((hasDerivAt_id' _).mul_const ax).const_sub (Tsx - Tx)).const_mul kgx).fun_div ((((hasDerivAt_id' _).mul_const bx).const_add dx).add_const lx) (by positivity)
  rw [hder.deriv]
  field_simp
  ring

/-- For positive z and mx, the ratio (1 + z)/(1 + mx·z) of the wrong ripple amplitude to the correct one has derivative (1 − mx)/(1 + mx·z)² with respect to z. -/
theorem derivative_of_wrong_to_correct_amplitude_ratio (z mx : ℝ) (hz : 0 < z) (hmx : 0 < mx) :
    deriv (fun z ↦ (1 + z) / (1 + mx * z)) z = (1 - mx) / (1 + mx * z) ^ 2 := by
  have hder : HasDerivAt (fun z ↦ (1 + z) / (1 + mx * z)) _ z :=
    ((hasDerivAt_id' _).const_add 1).fun_div (((hasDerivAt_id' _).const_mul mx).const_add 1) (by positivity)
  rw [hder.deriv]
  ring

end GapInducedTemperatureRippleInA
